import Mathlib

/-!
# Magnetic free energy and depolarisation factor of a superconducting spheroid

A linear, isotropic ellipsoid of volume v lies in a uniform applied magnetic field H1 along a principal axis. Its susceptibility is xs, and n is the depolarisation factor along the field. The inner field is H1 − nM, with M the magnetisation. In the Meissner state xs = −1; a sphere has radius rad and n = 1/3.

For a Meissner-state spheroid with its symmetry axis parallel or perpendicular to the field, n is the factor along the symmetry axis, and the factor perpendicular to it is (1 − n)/2. The free energy due to the field is proportional to u = B₀²/(2μ₀), where B₀ = μ₀H1. Its slope against u is the volume divided by one minus the depolarisation factor along the field. The slopes are a for the parallel and b for the perpendicular orientation.
-/

open Real

namespace MagneticFreeEnergyAndDepolarisationFactor

/-- The magnetisation M = xs·H1/(1 + n·xs) equals the susceptibility times the inner field H1 − nM. -/
theorem magnetisation_satisfies_inner_field_relation (H1 xs n : ℝ) (hH1 : 0 < H1) (hxs : 0 < xs) (hn : 0 < n) :
    xs * (H1 - n * xs * H1 / (1 + n * xs)) = xs * H1 / (1 + n * xs) := by
  field_simp
  ring

/-- For xs = −1, the field-induced free energy divided by μ₀, −v·xs·H1²/(2(1 + n·xs)), becomes v·H1²/(2(1 − n)). -/
theorem free_energy_at_susceptibility_neg_one (v H1 n : ℝ) (hv : 0 < v) (hH1 : 0 < H1) (hn : 0 < n) (hne : 2 * (1 + n * (-1)) ≠ 0)
    (hne1 : 2 * (1 - n) ≠ 0) :
    (-v) * (-1) * H1 ^ 2 / (2 * (1 + n * (-1))) = v * H1 ^ 2 / (2 * (1 - n)) := by
  ring

/-- For a sphere with susceptibility −1 and depolarisation factor 1/3, the moment formula gives −2π·rad³·H1. -/
theorem meissner_sphere_moment (H1 rad : ℝ) (hH1 : 0 < H1) (hrad : 0 < rad) :
    4 * π * rad ^ 3 / 3 * (-H1) / (1 - 1 / 3) = (-2) * π * rad ^ 3 * H1 := by
  ring

/-- At the pole of the sphere, the outer field of a dipole with moment −2π·rad³·H1 cancels the applied field. -/
theorem sphere_dipole_field_cancels_applied_field_at_pole (H1 rad : ℝ) (hH1 : 0 < H1) (hrad : 0 < rad) :
    H1 + 2 * ((-2) * π * rad ^ 3 * H1) / (4 * π * rad ^ 3) = 0 := by
  field_simp
  ring

/-- With the depolarisation factor (1 − n)/2 along the field, the slope of the free energy against u is 2v/(1 + n). -/
theorem perpendicular_slope_from_symmetry_axis_factor (v n : ℝ) (hv : 0 < v) (hn : 0 < n) (hne : 1 - (1 - n) / 2 ≠ 0) :
    v / (1 - (1 - n) / 2) = 2 * v / (1 + n) := by
  grind

/-- For the slopes a = v/(1 − n) and b = 2v/(1 + n), the expression (2a − b)/(2a + b) gives back the depolarisation factor n. -/
theorem depolarisation_factor_from_slopes (v n : ℝ) (hv : 0 < v) (hn : 0 < n) (hne : 2 * v / (1 - n) + 2 * v / (1 + n) ≠ 0)
    (hne1 : 1 - n ≠ 0) :
    (2 * v / (1 - n) - 2 * v / (1 + n)) / (2 * v / (1 - n) + 2 * v / (1 + n)) = n := by
  field_simp
  ring

/-- For the slopes a = v/(1 − n) and b = 2v/(1 + n), the expression 2ab/(2a + b) gives back the volume v. -/
theorem volume_from_slopes (v n : ℝ) (hv : 0 < v) (hn : 0 < n) (hne : 2 * v / (1 - n) + 2 * v / (1 + n) ≠ 0)
    (hne1 : 1 - n ≠ 0) :
    2 * (v / (1 - n)) * (2 * v / (1 + n)) / (2 * v / (1 - n) + 2 * v / (1 + n)) = v := by
  field_simp
  ring

/-- For n = (2a − b)/(2a + b), the derivative of n with respect to the parallel slope a, multiplied by a, is (1 − n²)/2. -/
theorem depolarisation_factor_sensitivity_to_parallel_slope (a b : ℝ) (ha : 0 < a) (hb : 0 < b) :
    a * deriv (fun a ↦ (2 * a - b) / (2 * a + b)) a = (1 - ((2 * a - b) / (2 * a + b)) ^ 2) / 2 := by
  have hder : HasDerivAt (fun a ↦ (2 * a - b) / (2 * a + b)) _ a :=
    (((hasDerivAt_id' _).const_mul 2).sub_const b).fun_div (((hasDerivAt_id' _).const_mul 2).add_const b) (by positivity)
  rw [hder.deriv]
  field_simp
  ring

/-- For n = (2a − b)/(2a + b), the derivative of n with respect to the perpendicular slope b, multiplied by b, is −(1 − n²)/2. -/
theorem depolarisation_factor_sensitivity_to_perpendicular_slope (a b : ℝ) (ha : 0 < a) (hb : 0 < b) :
    b * deriv (fun b ↦ (2 * a - b) / (2 * a + b)) b = (-(1 - ((2 * a - b) / (2 * a + b)) ^ 2)) / 2 := by
  have hder : HasDerivAt (fun b ↦ (2 * a - b) / (2 * a + b)) _ b :=
    ((hasDerivAt_id' _).const_sub (2 * a)).fun_div ((hasDerivAt_id' _).const_add (2 * a)) (by positivity)
  rw [hder.deriv]
  field_simp
  ring

/-- The derivative of the logarithm of the volume 2ab/(2a + b) with respect to the parallel slope a, multiplied by a, is (1 − n)/2, where n = (2a − b)/(2a + b). -/
theorem log_volume_sensitivity_to_parallel_slope (a b : ℝ) (ha : 0 < a) (hb : 0 < b) :
    a * deriv (fun a ↦ log (2 * a * b / (2 * a + b))) a = (1 - (2 * a - b) / (2 * a + b)) / 2 := by
  have hder : HasDerivAt (fun a ↦ log (2 * a * b / (2 * a + b))) _ a :=
    ((((hasDerivAt_id' _).const_mul 2).mul_const b).fun_div (((hasDerivAt_id' _).const_mul 2).add_const b) (by positivity)).log (by positivity)
  rw [hder.deriv]
  field_simp
  ring

/-- The derivative of the logarithm of the volume 2ab/(2a + b) with respect to the perpendicular slope b, multiplied by b, is (1 + n)/2, where n = (2a − b)/(2a + b). -/
theorem log_volume_sensitivity_to_perpendicular_slope (a b : ℝ) (ha : 0 < a) (hb : 0 < b) :
    b * deriv (fun b ↦ log (2 * a * b / (2 * a + b))) b = (1 + (2 * a - b) / (2 * a + b)) / 2 := by
  have hder : HasDerivAt (fun b ↦ log (2 * a * b / (2 * a + b))) _ b :=
    (((hasDerivAt_id' _).const_mul (2 * a)).fun_div ((hasDerivAt_id' _).const_add (2 * a)) (by positivity)).log (by positivity)
  rw [hder.deriv]
  field_simp
  ring

/-- The parallel slope v/(1 − n) minus the perpendicular slope 2v/(1 + n) is v(3n − 1)/(1 − n²). -/
theorem parallel_minus_perpendicular_slope (v n : ℝ) (hv : 0 < v) (hn : 0 < n) (hne : 1 - n ≠ 0) (hne1 : 1 - n ^ 2 ≠ 0) :
    v / (1 - n) - 2 * v / (1 + n) = v * (3 * n - 1) / (1 - n ^ 2) := by
  field_simp
  ring

end MagneticFreeEnergyAndDepolarisationFactor
